import Mathlib

/-!
# Debye–Hückel limiting law: ion size, mean activity coefficient and density derivatives

In the Debye–Hückel model, ions are charged hard spheres of diameter a in a uniform dielectric solvent, treated in linearised mean-field theory. Here lb is the Bjerrum length and k the inverse Debye length κ. Charging one ion in its ionic atmosphere contributes −z²·k·lb/(2(1 + k·a)) to ln γ, the logarithm of its activity coefficient; high dilution gives the limiting law ln γ = −z²·k·lb/2. These expressions are taken as given.

The symbols z, z1 and z2 are the magnitudes of the charge numbers of any ion, the cation and the anion, respectively. A neutral formula unit contains s·z2 cations and s·z1 anions, with s a common factor. For cation and anion number densities n1 and n2, κ = √(4π·lb·(n1·z1² + n2·z2²)). Derivatives with respect to one density hold the other fixed. All variables are positive.
-/

open Real

namespace DebyeHCkelLimitingLawIon

/-- The charging contribution −z²·k·lb/(2(1 + k·a)) to ln γ equals the limiting-law term −z²·k·lb/2 plus the ion-size correction z²·k²·lb·a/(2(1 + k·a)). -/
theorem charging_term_eq_limiting_term_add_size_correction (a k z lb : ℝ) (ha : 0 < a) (hk : 0 < k) (hz : 0 < z) (hlb : 0 < lb) :
    (-z ^ 2) * k * lb / (2 * (1 + k * a)) = (-z ^ 2) * k * lb / 2 + z ^ 2 * k ^ 2 * lb * a / (2 * (1 + k * a)) := by
  field_simp
  ring

/-- Averaging the limiting-law values of ln γ over the s·z2 cations and s·z1 anions of a neutral formula unit gives ln γ± = −z1·z2·k·lb/2, independent of s. -/
theorem log_mean_activity_coefficient_of_neutral_salt (k lb z1 z2 s : ℝ) (hk : 0 < k) (hlb : 0 < lb) (hz1 : 0 < z1) (hz2 : 0 < z2) (hs : 0 < s) :
    (s * z2 * ((-z1 ^ 2) * k * lb / 2) + s * z1 * ((-z2 ^ 2) * k * lb / 2)) / (s * z2 + s * z1) = (-z1) * z2 * k * lb / 2 := by
  field_simp
  ring

/-- The derivative of the inverse Debye length κ with respect to the anion density n2 is 2π·lb·z2²/κ. -/
theorem deriv_inverse_debye_length_wrt_anion_density (lb n1 n2 z1 z2 : ℝ) (hlb : 0 < lb) (hn1 : 0 < n1) (hn2 : 0 < n2) (hz1 : 0 < z1)
    (hz2 : 0 < z2) :
    deriv (fun n2 ↦ √(4 * π * lb * (n1 * z1 ^ 2 + n2 * z2 ^ 2))) n2 = 2 * π * lb * z2 ^ 2 / √(4 * π * lb * (n1 * z1 ^ 2 + n2 * z2 ^ 2)) := by
  have hder : HasDerivAt (fun n2 ↦ √(4 * π * lb * (n1 * z1 ^ 2 + n2 * z2 ^ 2))) _ n2 :=
    ((((hasDerivAt_id' _).mul_const (z2 ^ 2)).const_add (n1 * z1 ^ 2)).const_mul (4 * π * lb)).sqrt (by positivity)
  rw [hder.deriv]
  ring

/-- The derivative of the cation's limiting-law value ln γ = −z1²·lb·κ/2 with respect to the anion density n2 is −π·lb²·z1²·z2²/κ. -/
theorem deriv_cation_log_activity_coefficient_wrt_anion_density (lb n1 n2 z1 z2 : ℝ) (hlb : 0 < lb) (hn1 : 0 < n1) (hn2 : 0 < n2) (hz1 : 0 < z1)
    (hz2 : 0 < z2) :
    deriv (fun n2 ↦ (-z1 ^ 2) * lb * √(4 * π * lb * (n1 * z1 ^ 2 + n2 * z2 ^ 2)) / 2) n2 = (-π) * lb ^ 2 * z1 ^ 2 * z2 ^ 2 / √(4 * π * lb * (n1 * z1 ^ 2 + n2 * z2 ^ 2)) := by
  have hder : HasDerivAt (fun n2 ↦ (-z1 ^ 2) * lb * √(4 * π * lb * (n1 * z1 ^ 2 + n2 * z2 ^ 2)) / 2) _ n2 :=
    ((((((hasDerivAt_id' _).mul_const (z2 ^ 2)).const_add (n1 * z1 ^ 2)).const_mul (4 * π * lb)).sqrt (by positivity)).const_mul ((-z1 ^ 2) * lb)).div_const 2
  rw [hder.deriv]
  ring

/-- The derivative of −κ³/(12π), the excess Helmholtz energy per unit volume divided by the thermal energy k_BT, with respect to the cation density n1 equals the cation's limiting-law value ln γ = −z1²·lb·κ/2. -/
theorem deriv_excess_free_energy_eq_cation_log_activity_coefficient (lb n1 n2 z1 z2 : ℝ) (hlb : 0 < lb) (hn1 : 0 < n1) (hn2 : 0 < n2) (hz1 : 0 < z1)
    (hz2 : 0 < z2) :
    deriv (fun n1 ↦ (-(√(4 * π * lb * (n1 * z1 ^ 2 + n2 * z2 ^ 2))) ^ 3) / (12 * π)) n1 = (-z1 ^ 2) * lb * √(4 * π * lb * (n1 * z1 ^ 2 + n2 * z2 ^ 2)) / 2 := by
  have hder : HasDerivAt (fun n1 ↦ (-(√(4 * π * lb * (n1 * z1 ^ 2 + n2 * z2 ^ 2))) ^ 3) / (12 * π)) _ n1 :=
    ((((((hasDerivAt_id' _).mul_const (z1 ^ 2)).add_const (n2 * z2 ^ 2)).const_mul (4 * π * lb)).sqrt (by positivity)).fun_pow 3).fun_neg.div_const (12 * π)
  rw [hder.deriv]
  field_simp
  ring

end DebyeHCkelLimitingLawIon
